import Mathlib

/-!
# Elimination step for the Cauchy determinant of the critical Ising diagonal correlation

For the square-lattice Ising ferromagnet in zero field, take as premises Onsager's critical condition and the Toeplitz determinant representation of the diagonal correlation C_N = ⟨σ(0,0) σ(N,N)⟩. At criticality they give C_N = π^(−N) M_N, where M_N is the N×N Cauchy determinant with entries 1/(x_j − y_k), x_j = j + 1/2, y_k = k, and indices starting at 0. To reduce M_(N+1) to M_N, one subtracts from each row j < N the last row multiplied by (x_N − y_N)/(x_j − y_N).

The theorems give the algebra of this step for positive real variables: xa stands for x_j (the row being changed), xb for x_N (the last row), ya for y_k (the column considered), and yb for y_N (the last column).
-/

open Real

namespace EliminationStepForTheCauchyDeterminant

/-- For positive xa, xb, ya, yb, the numerator (xa − yb)(xb − ya) − (xa − ya)(xb − yb) arising in the row subtraction equals (xb − xa)(ya − yb). -/
theorem cauchy_elimination_numerator_factors (xa xb ya yb : ℝ) (hxa : 0 < xa) (hxb : 0 < xb) (hya : 0 < ya) (hyb : 0 < yb) :
    (xa - yb) * (xb - ya) - (xa - ya) * (xb - yb) = (xb - xa) * (ya - yb) := by
  ring

/-- For positive xa, xb, ya, yb and nonzero denominators, subtracting (xb − yb)/(xa − yb) times the last-row entry 1/(xb − ya) from the Cauchy entry 1/(xa − ya) gives that same Cauchy entry times the row factor (xb − xa)/(xa − yb) and the column factor (ya − yb)/(xb − ya). -/
theorem cauchy_entry_after_elimination_factors (xa xb ya yb : ℝ) (hxa : 0 < xa) (hxb : 0 < xb) (hya : 0 < ya) (hyb : 0 < yb)
    (hne : xa - ya ≠ 0) (hne1 : (xa - yb) * (xb - ya) ≠ 0) (hne2 : xb - ya ≠ 0)
    (hne3 : xa - yb ≠ 0) :
    1 / (xa - ya) - (xb - yb) / ((xa - yb) * (xb - ya)) = (xb - xa) / (xa - yb) * (1 / (xa - ya)) * (ya - yb) / (xb - ya) := by
  field_simp
  ring

end EliminationStepForTheCauchyDeterminant
